import Mathlib

/-!
# Grain-boundary barrier at the critical doping and space charge with free electrons

A polycrystalline semiconductor film consists of equal grains with uniform, fully ionised donors of density Nd. Parallel grain boundaries a distance Lg apart each hold Qt electron traps per unit area; ep is the permittivity and q the elementary charge. In the depletion approximation with all traps filled (Nd ≥ Qt/Lg), the barrier energy, i.e. the conduction band edge at the boundary minus that at the middle of the grain, is q²Qt²/(8·ep·Nd). The critical doping Qt/Lg supplies one donor electron per trap.

With free electrons included by Boltzmann statistics, v is the conduction band edge measured from its value at the middle of the grain, divided by kT (Boltzmann's constant times temperature), and nu is the free-electron density at the middle of the grain divided by the donor density.
-/

open Real

namespace GrainBoundaryBarrierAtTheCritical

/-- At the critical doping Qt/Lg, the barrier energy given by the filled-trap formula equals q²·Qt·Lg/(8·ep). -/
theorem filled_trap_barrier_at_critical_doping (Lg Qt ep q : ℝ) (hLg : 0 < Lg) (hQt : 0 < Qt) (hep : 0 < ep) (hq : 0 < q) :
    q ^ 2 * Qt ^ 2 / (8 * ep * (Qt / Lg)) = q ^ 2 * Qt * Lg / (8 * ep) := by
  field_simp

/-- The derivative of the filled-trap barrier formula with respect to the donor density Nd, taken at the critical doping Qt/Lg, is −q²·Lg²/(8·ep). -/
theorem filled_trap_barrier_slope_at_critical_doping (Lg Qt ep q : ℝ) (hLg : 0 < Lg) (hQt : 0 < Qt) (hep : 0 < ep) (hq : 0 < q) :
    deriv (fun Nd ↦ q ^ 2 * Qt ^ 2 / (8 * ep * Nd)) (Qt / Lg) = (-q ^ 2) * Lg ^ 2 / (8 * ep) := by
  have hder : HasDerivAt (fun Nd ↦ q ^ 2 * Qt ^ 2 / (8 * ep * Nd)) _ (Qt / Lg) :=
    (hasDerivAt_const _ (q ^ 2 * Qt ^ 2)).fun_div ((hasDerivAt_id' _).const_mul (8 * ep)) (by positivity)
  rw [hder.deriv]
  field_simp
  ring

/-- The derivative of v − nu·(1 − exp(−v)) with respect to v is 1 − nu·exp(−v), the net charge density of donors and free electrons in units of q times the donor density. -/
theorem deriv_first_integral_eq_scaled_charge_density (v nu : ℝ) (hv : 0 < v) (hnu : 0 < nu) :
    deriv (fun v ↦ v - nu * (1 - exp (-v))) v = 1 - nu * exp (-v) := by
  have hder : HasDerivAt (fun v ↦ v - nu * (1 - exp (-v))) _ v :=
    (hasDerivAt_id' _).fun_sub (((hasDerivAt_id' _).fun_neg.exp.const_sub 1).const_mul nu)
  rw [hder.deriv]
  ring

end GrainBoundaryBarrierAtTheCritical
